import Mathlib

/-!
# Creep exponent of a pinned ferroelectric domain wall

A 180° ferroelectric domain wall with short-range elasticity is pinned by random-bond defects and creeps by thermal activation in a weak field E. The variable dd is the wall's dimension d (1 for a line, 2 for a sheet). The variable zz is its roughness exponent ζ: over a distance L the wall is displaced by an amount ∝ L^ζ. Scaling arguments, taken as given here, yield a barrier ∝ E^(−μ) with creep exponent μ = (d − 2 + 2ζ)/(2 − ζ).

For a line, y is the sideways position of its end point. The slope s = ∂F/∂y of its free energy F evolves along the line by an equation containing a term proportional to ∂(s²)/∂y. The first theorem uses cos y + sin 2y as one sample periodic profile s(y).
-/

open Real

namespace CreepExponentOfAPinnedFerroelectric

/-- For the particular slope profile s(y) = cos y + sin 2y and y > 0, the product s · d(s²)/dy equals the total derivative (2/3) d(s³)/dy. -/
theorem sample_slope_mul_deriv_sq_eq_two_thirds_deriv_cube (y : ℝ) (hy : 0 < y) :
    (cos y + sin (2 * y)) * deriv (fun y ↦ (cos y + sin (2 * y)) ^ 2) y = 2 / 3 * deriv (fun y ↦ (cos y + sin (2 * y)) ^ 3) y := by
  have hder1 : HasDerivAt (fun y ↦ (cos y + sin (2 * y)) ^ 2) _ y :=
    ((hasDerivAt_id' _).cos.fun_add ((hasDerivAt_id' _).const_mul 2).sin).fun_pow 2
  have hder2 : HasDerivAt (fun y ↦ (cos y + sin (2 * y)) ^ 3) _ y :=
    ((hasDerivAt_id' _).cos.fun_add ((hasDerivAt_id' _).const_mul 2).sin).fun_pow 3
  rw [hder1.deriv, hder2.deriv]
  ring

/-- At fixed dimension d > 0, and for ζ > 0 with ζ ≠ 2, the derivative of the creep exponent μ = (d − 2 + 2ζ)/(2 − ζ) with respect to the roughness exponent ζ is (d + 2)/(2 − ζ)². -/
theorem deriv_creep_exponent_wrt_roughness (zz dd : ℝ) (hzz : 0 < zz) (hdd : 0 < dd) (hne : 2 - zz ≠ 0) (hne1 : (2 - zz) ^ 2 ≠ 0) :
    deriv (fun zz ↦ (dd - 2 + 2 * zz) / (2 - zz)) zz = (dd + 2) / (2 - zz) ^ 2 := by
  have hder : HasDerivAt (fun zz ↦ (dd - 2 + 2 * zz) / (2 - zz)) _ zz :=
    (((hasDerivAt_id' _).const_mul 2).const_add (dd - 2)).fun_div ((hasDerivAt_id' _).const_sub 2) hne
  rw [hder.deriv]
  ring

/-- The roughness exponent is recovered from the creep exponent μ = (d − 2 + 2ζ)/(2 − ζ) as ζ = (2 − d + 2μ)/(2 + μ), for d > 0, ζ > 0, ζ ≠ 2 and 2 + μ ≠ 0. -/
theorem roughness_exponent_from_creep_exponent (zz dd : ℝ) (hzz : 0 < zz) (hdd : 0 < dd) (hne : 2 + (dd - 2 + 2 * zz) / (2 - zz) ≠ 0)
    (hne1 : 2 - zz ≠ 0) :
    (2 - dd + 2 * ((dd - 2 + 2 * zz) / (2 - zz))) / (2 + (dd - 2 + 2 * zz) / (2 - zz)) = zz := by
  grind

end CreepExponentOfAPinnedFerroelectric
